import Mathlib

/-!
# Electron surface scattering and the thickness offset of an eddy-current sensor

A metal film of thickness tt is polished while an eddy-current sensor measures its sheet conductance G and reports the thickness G/sg, where sg is the bulk conductivity. The electrons obey the linearised Boltzmann equation with constant mean free path l. Each surface reflects a fraction pp specularly and the rest diffusely.

kap = tt/l is the reduced thickness, and zz the distance from one surface divided by l. x is the cosine of the angle between electron velocity and film normal (in bias_weight_factorisation, its reciprocal). ww = exp(−kap/x) is the probability of crossing without collision. h is the fraction of the bulk response carried by electrons of given direction and position. The offset tt − G/sg is an integral over directions containing the factor (1−ww)/(1−pp·ww); its thick-film limit is dd = 3l(1−pp)/8. tr is the thickness of a reference film.
-/

open Real

namespace ElectronSurfaceScatteringAndTheThickness

/-- The response h = 1 − (1 − pp)·exp(−zz/x)/(1 − pp·exp(−kap/x)) satisfies the reduced Boltzmann equation x·∂h/∂zz + h = 1. -/
theorem response_solves_boltzmann_equation (x kap zz pp : ℝ) (hx : 0 < x) (hkap : 0 < kap) (hzz : 0 < zz) (hpp : 0 < pp)
    (hne : 1 - pp * exp ((-kap) / x) ≠ 0) :
    x * deriv (fun zz ↦ 1 - (1 - pp) * exp ((-zz) / x) / (1 - pp * exp ((-kap) / x))) zz + 1 - (1 - pp) * exp ((-zz) / x) / (1 - pp * exp ((-kap) / x)) = 1 := by
  have hder : HasDerivAt (fun zz ↦ 1 - (1 - pp) * exp ((-zz) / x) / (1 - pp * exp ((-kap) / x))) _ zz :=
    ((((hasDerivAt_id' _).fun_neg.div_const x).exp.const_mul (1 - pp)).div_const (1 - pp * exp ((-kap) / x))).const_sub 1
  rw [hder.deriv]
  field_simp
  ring

/-- The response h at zz = 0, where electrons leave a surface, equals pp times its value at zz = kap, where they arrive at the opposite surface. -/
theorem response_satisfies_surface_condition (x kap pp : ℝ) (hx : 0 < x) (hkap : 0 < kap) (hpp : 0 < pp)
    (hne : 1 - pp * exp ((-kap) / x) ≠ 0) :
    1 - (1 - pp) / (1 - pp * exp ((-kap) / x)) = pp * (1 - (1 - pp) * exp ((-kap) / x) / (1 - pp * exp ((-kap) / x))) := by
  grind

/-- The factor (1 − ww)/(1 − pp·ww) in the offset integral equals its thick-film value 1 minus the remainder (1 − pp)·ww/(1 − pp·ww). -/
theorem offset_factor_split (pp ww : ℝ) (hpp : 0 < pp) (hww : 0 < ww) (hne : 1 - pp * ww ≠ 0) :
    (1 - ww) / (1 - pp * ww) = 1 - (1 - pp) * ww / (1 - pp * ww) := by
  grind

/-- The reading tt²/(tt + dd), which results from truncating the ratio of film to bulk resistivity at 1 + dd/tt, equals tt − dd plus the term dd²/(tt + dd). -/
theorem reading_from_truncated_resistivity (tt dd : ℝ) (htt : 0 < tt) (hdd : 0 < dd) :
    tt ^ 2 / (tt + dd) = tt - dd + dd ^ 2 / (tt + dd) := by
  field_simp
  ring

/-- With ww = exp(−kap/x), the derivative of the factor (1 − ww)/(1 − pp·ww) with respect to the reduced thickness kap is (1 − pp)·ww/(x·(1 − pp·ww)²). -/
theorem offset_factor_thickness_derivative (x kap pp : ℝ) (hx : 0 < x) (hkap : 0 < kap) (hpp : 0 < pp)
    (hne : 1 - pp * exp ((-kap) / x) ≠ 0) (hne1 : x * (1 - pp * exp ((-kap) / x)) ^ 2 ≠ 0) :
    deriv (fun kap ↦ (1 - exp ((-kap) / x)) / (1 - pp * exp ((-kap) / x))) kap = (1 - pp) * exp ((-kap) / x) / (x * (1 - pp * exp ((-kap) / x)) ^ 2) := by
  have hder : HasDerivAt (fun kap ↦ (1 - exp ((-kap) / x)) / (1 - pp * exp ((-kap) / x))) _ kap :=
    (((hasDerivAt_id' _).fun_neg.div_const x).exp.const_sub 1).fun_div ((((hasDerivAt_id' _).fun_neg.div_const x).exp.const_mul pp).const_sub 1) hne
  rw [hder.deriv]
  field_simp
  ring

/-- With x the reciprocal direction cosine, the weight 1/x² − 1/x⁴ in the integral for the removal-rate bias with fully diffuse surfaces equals (x − 1)(x + 1)/x⁴. -/
theorem bias_weight_factorisation (x : ℝ) (hx : 0 < x) :
    1 / x ^ 2 - 1 / x ^ 4 = (x - 1) * (x + 1) / x ^ 4 := by
  field_simp
  ring

/-- If the thick-film reading tt − dd is rescaled so that a reference film of thickness tr reads correctly, the rescaled reading minus the true thickness is −dd·(tr − tt)/(tr − dd). -/
theorem rescaled_reading_error (tt dd tr : ℝ) (htt : 0 < tt) (hdd : 0 < dd) (htr : 0 < tr) (hne : tr - dd ≠ 0) :
    tr * (tt - dd) / (tr - dd) - tt = (-dd) * (tr - tt) / (tr - dd) := by
  field_simp
  ring

/-- The derivative of the rescaled reading tr·(tt − dd)/(tr − dd) with respect to the true thickness tt, minus 1, equals dd/(tr − dd). This difference is the relative error of the removal rate inferred from that reading. -/
theorem rescaled_reading_slope_error (tt dd tr : ℝ) (htt : 0 < tt) (hdd : 0 < dd) (htr : 0 < tr) (hne : tr - dd ≠ 0) :
    deriv (fun tt ↦ tr * (tt - dd) / (tr - dd)) tt - 1 = dd / (tr - dd) := by
  have hder : HasDerivAt (fun tt ↦ tr * (tt - dd) / (tr - dd)) _ tt :=
    (((hasDerivAt_id' _).sub_const dd).const_mul tr).div_const (tr - dd)
  rw [hder.deriv]
  field_simp
  ring

/-- For two thick films of thicknesses tt and tr with different sheet conductances G₁ = sg·(tt − dd) and G₂ = sg·(tr − dd), the quotient (tr·G₁ − tt·G₂)/(G₁ − G₂) equals the offset dd. -/
theorem offset_from_two_reference_films (tt dd tr sg : ℝ) (htt : 0 < tt) (hdd : 0 < dd) (htr : 0 < tr) (hsg : 0 < sg)
    (hne : sg * (tt - dd) - sg * (tr - dd) ≠ 0) :
    (tr * sg * (tt - dd) - tt * sg * (tr - dd)) / (sg * (tt - dd) - sg * (tr - dd)) = dd := by
  grind

end ElectronSurfaceScatteringAndTheThickness
